import Mathlib

/-!
# The J = 3/2 secular cubic of a p³ atom with spin–orbit coupling

Three electrons occupy one np shell of a free atom, as in phosphorus 3p³, with a fixed radial function and no configuration mixing. They feel Coulomb repulsion and the spin–orbit coupling ζ Σᵢ lᵢ·sᵢ, with ζ > 0. In terms of Slater integrals, F₀ = F⁽⁰⁾ and F₂ = F⁽²⁾/25 > 0. Measured from 3F₀, the Coulomb energies of ⁴S, ²D and ²P are −15F₂, −6F₂ and 0. Spin–orbit coupling mixes their three J = 3/2 states. The resulting energies, in units of F₂, are the roots of the secular cubic, taken here as given:

f(en) = en(en + 6)(en + 15) − 9x²(en + 11)/4.

Here en = E/F₂ is the reduced energy, x = ζ/F₂ the coupling ratio, and fcub the value f(en). The quantity d = −6 − en is the depth below the unperturbed ²D energy, in units of F₂.
-/

open Real

namespace TheJSecularCubicOfA

/-- At en = −11 the secular cubic equals 220, whatever the coupling ratio x > 0. -/
theorem secular_cubic_at_minus_eleven (x : ℝ) (hx : 0 < x) :
    (-11) * ((-11) + 6) * ((-11) + 15) - 9 * x ^ 2 * ((-11) + 11) / 4 = 220 := by
  ring

/-- For en ≠ −11, the secular cubic divided by en + 11 equals (en + 5)² − 45 + 220/(en + 11) − 9x²/4. -/
theorem secular_cubic_divided_by_energy_plus_eleven (en x fcub : ℝ) (hx : 0 < x) (hne : en + 11 ≠ 0)
    (efcub : fcub = en * (en + 6) * (en + 15) - 9 * x ^ 2 * (en + 11) / 4) :
    fcub / (en + 11) = (en + 5) ^ 2 - 45 + 220 / (en + 11) - 9 * x ^ 2 / 4 := by
  subst efcub
  field_simp
  ring

end TheJSecularCubicOfA
